import Mathlib

/-!
# Capture, release and dissociation of O₂ at Si–Si bonds

O₂ dissolved in SiO₂ reaches the interface with silicon, where each intact Si–Si bond is a site that holds at most one captured molecule. The sites are identical and independent. An empty site captures a molecule with probability k1·cO per unit time, where cO is the constant number density of O₂ in the oxide beside the interface. A captured molecule is released with probability kr and dissociates with probability kd per unit time. Dissociation is irreversible and oxidises the silicon, and a fresh bond at once replaces the consumed one.

th is the fraction of sites that are occupied at time t if all are empty at time zero, and thS is its steady value. rate is the steady number of dissociations per site and unit time.
-/

open Real

namespace CaptureReleaseAndDissociationOfO

/-- The time derivative of the coverage thS·(1 − exp(−(k1·cO + kr + kd)·t)) equals the capture rate on empty sites minus the rate of release and dissociation from occupied ones. -/
theorem coverage_satisfies_rate_equation (k1 kr kd cO t thS th : ℝ) (hk1 : 0 < k1) (hkr : 0 < kr) (hkd : 0 < kd) (hcO : 0 < cO)
    (ht : 0 < t) (ethS : thS = k1 * cO / (k1 * cO + kr + kd))
    (eth : th = thS * (1 - exp ((-(k1 * cO + kr + kd)) * t))) :
    deriv (fun t ↦ k1 * cO / (k1 * cO + kr + kd) * (1 - exp ((-(k1 * cO + kr + kd)) * t))) t = k1 * cO * (1 - th) - (kr + kd) * th := by
  subst eth ethS
  have hder : HasDerivAt (fun t ↦ k1 * cO / (k1 * cO + kr + kd) * (1 - exp ((-(k1 * cO + kr + kd)) * t))) _ t :=
    (((hasDerivAt_id' _).const_mul (-(k1 * cO + kr + kd))).exp.const_sub 1).const_mul (k1 * cO / (k1 * cO + kr + kd))
  rw [hder.deriv]
  field_simp
  ring

/-- The inverse of the steady oxidation rate per site equals the mean number of captures per dissociation, (kr + kd)/kd, times the sum of the mean wait for a capture, 1/(k1·cO), and the mean stay of a captured molecule, 1/(kr + kd). -/
theorem inverse_rate_eq_captures_mul_cycle_time (k1 kr kd cO rate : ℝ) (hk1 : 0 < k1) (hkr : 0 < kr) (hkd : 0 < kd) (hcO : 0 < cO)
    (erate : rate = k1 * kd * cO / (k1 * cO + kr + kd)) :
    1 / rate = (kr + kd) / kd * (1 / (k1 * cO) + 1 / (kr + kd)) := by
  subst erate
  field_simp
  ring

/-- The inverse of the steady oxidation rate per site is the sum of a term inversely proportional to the O₂ density and the constant term 1/kd. -/
theorem inverse_rate_eq_density_term_add_constant (k1 kr kd cO rate : ℝ) (hk1 : 0 < k1) (hkr : 0 < kr) (hkd : 0 < kd) (hcO : 0 < cO)
    (erate : rate = k1 * kd * cO / (k1 * cO + kr + kd)) :
    (kr + kd) / (k1 * kd * cO) + 1 / kd = 1 / rate := by
  subst erate
  field_simp
  ring

/-- The steady oxidation rate per site equals the effective rate constant k1·kd/(kr + kd) times the O₂ density times the fraction of empty sites. -/
theorem rate_eq_effective_constant_mul_empty_fraction (k1 kr kd cO rate thS : ℝ) (hk1 : 0 < k1) (hkr : 0 < kr) (hkd : 0 < kd) (hcO : 0 < cO)
    (erate : rate = k1 * kd * cO / (k1 * cO + kr + kd))
    (ethS : thS = k1 * cO / (k1 * cO + kr + kd)) :
    rate = k1 * kd / (kr + kd) * cO * (1 - thS) := by
  subst ethS erate
  field_simp
  ring

/-- The derivative of the steady oxidation rate per site with respect to the O₂ density, taken at zero density, is k1·kd/(kr + kd). -/
theorem deriv_rate_at_zero_density (k1 kr kd : ℝ) (hk1 : 0 < k1) (hkr : 0 < kr) (hkd : 0 < kd) (hne : k1 * 0 + kr + kd ≠ 0) :
    deriv (fun cO ↦ k1 * kd * cO / (k1 * cO + kr + kd)) 0 = k1 * kd / (kr + kd) := by
  have hder : HasDerivAt (fun cO ↦ k1 * kd * cO / (k1 * cO + kr + kd)) _ 0 :=
    ((hasDerivAt_id' _).const_mul (k1 * kd)).fun_div ((((hasDerivAt_id' _).const_mul k1).add_const kr).add_const kd) (by positivity)
  rw [hder.deriv]
  field_simp
  ring

end CaptureReleaseAndDissociationOfO
